import Mathlib

/-!
# Kirkwood–Buff fluctuations: a dilute mixture and the van der Waals fluid

A classical fluid is in equilibrium at temperature T, with pressure p and β = 1/kT. For one component, the Kirkwood–Buff theorem gives the large-volume ratio S of the variance of the molecule number to its mean: 1/S = (ρ/kT) ∂μ/∂ρ at fixed T.

In a dilute binary mixture, z1 and z2 are the activities and rho1 is the number density of species 1. J11, J12, J22 are the integrals ∫(exp(−βuᵢⱼ) − 1) 4πr² dr of the pair potentials uᵢⱼ, here assumed positive. To second order, βp = z1 + z2 + (J11 z1² + 2 J12 z1 z2 + J22 z2²)/2.

In the van der Waals fluid, p = ρkT/(1 − bρ) − aρ², rr is the number density ρ, th is kT, aa is the attraction parameter a, and bb is the excluded volume b, all positive.
-/

open Real

namespace KirkwoodBuffFluctuationsADiluteMixture

/-- With βp taken to second order in the activities, the density rho1 = z1 ∂(βp)/∂z1 at fixed z2 equals z1 + z1 (z1 J11 + z2 J12). -/
theorem dilute_mixture_density_from_activities (z1 z2 J11 J12 J22 rho1 : ℝ) (hz1 : 0 < z1) (hz2 : 0 < z2) (hJ11 : 0 < J11)
    (hJ12 : 0 < J12) (hJ22 : 0 < J22)
    (erho1 : rho1 = z1 * deriv (fun z1 ↦ z1 + z2 + (J11 * z1 ^ 2 + 2 * J12 * z1 * z2 + J22 * z2 ^ 2) / 2) z1) :
    rho1 = z1 + z1 * (z1 * J11 + z2 * J12) := by
  subst erho1
  have hder : HasDerivAt (fun z1 ↦ z1 + z2 + (J11 * z1 ^ 2 + 2 * J12 * z1 * z2 + J22 * z2 ^ 2) / 2) _ z1 :=
    ((hasDerivAt_id' _).add_const z2).fun_add ((((((hasDerivAt_id' _).fun_pow 2).const_mul J11).fun_add (((hasDerivAt_id' _).const_mul (2 * J12)).mul_const z2)).add_const (J22 * z2 ^ 2)).div_const 2)
  rw [hder.deriv]
  ring

/-- At kT = 8a/(27b) and ρ = 1/(3b), the density derivative of the repulsive pressure term ρkT/(1 − bρ) equals 2a/(3b), which is the value of 2aρ there. -/
theorem vdw_repulsive_pressure_slope_at_critical_point (bb aa : ℝ) (hbb : 0 < bb) (haa : 0 < aa) (hne : 1 - bb * (1 / (3 * bb)) ≠ 0) :
    deriv (fun rr ↦ rr * (8 * aa / (27 * bb)) / (1 - bb * rr)) (1 / (3 * bb)) = 2 * aa / (3 * bb) := by
  have hder : HasDerivAt (fun rr ↦ rr * (8 * aa / (27 * bb)) / (1 - bb * rr)) _ (1 / (3 * bb)) :=
    ((hasDerivAt_id' _).mul_const (8 * aa / (27 * bb))).fun_div (((hasDerivAt_id' _).const_mul bb).const_sub 1) (by positivity)
  rw [hder.deriv]
  field_simp
  ring

/-- For bρ ≠ 1, the expression μ = kT ln(ρ/(1 − bρ)) + kT bρ/(1 − bρ) − 2aρ for the chemical potential and the van der Waals pressure p satisfy the Gibbs–Duhem relation ρ ∂μ/∂ρ = ∂p/∂ρ at fixed temperature. -/
theorem vdw_gibbs_duhem_relation (rr bb aa th : ℝ) (hrr : 0 < rr) (hbb : 0 < bb) (haa : 0 < aa) (hth : 0 < th)
    (hne : 1 - bb * rr ≠ 0) :
    rr * deriv (fun rr ↦ th * log (rr / (1 - bb * rr)) + th * bb * rr / (1 - bb * rr) - 2 * aa * rr) rr = deriv (fun rr ↦ rr * th / (1 - bb * rr) - aa * rr ^ 2) rr := by
  have hder1 : HasDerivAt (fun rr ↦ th * log (rr / (1 - bb * rr)) + th * bb * rr / (1 - bb * rr) - 2 * aa * rr) _ rr :=
    (((((hasDerivAt_id' _).fun_div (((hasDerivAt_id' _).const_mul bb).const_sub 1) hne).log (by positivity)).const_mul th).fun_add (((hasDerivAt_id' _).const_mul (th * bb)).fun_div (((hasDerivAt_id' _).const_mul bb).const_sub 1) hne)).fun_sub ((hasDerivAt_id' _).const_mul (2 * aa))
  have hder2 : HasDerivAt (fun rr ↦ rr * th / (1 - bb * rr) - aa * rr ^ 2) _ rr :=
    (((hasDerivAt_id' _).mul_const th).fun_div (((hasDerivAt_id' _).const_mul bb).const_sub 1) hne).fun_sub (((hasDerivAt_id' _).fun_pow 2).const_mul aa)
  rw [hder1.deriv, hder2.deriv]
  field_simp
  ring

/-- For μ = kT ln(ρ/(1 − bρ)) + kT bρ/(1 − bρ) − 2aρ and bρ ≠ 1, the quantity (ρ/kT) ∂μ/∂ρ at fixed temperature, the Kirkwood–Buff expression for 1/S, equals 1/(1 − bρ)² − 2aρ/kT. -/
theorem vdw_inverse_fluctuation_ratio (rr bb aa th : ℝ) (hrr : 0 < rr) (hbb : 0 < bb) (haa : 0 < aa) (hth : 0 < th)
    (hne : 1 - bb * rr ≠ 0) (hne1 : (1 - bb * rr) ^ 2 ≠ 0) :
    rr * deriv (fun rr ↦ th * log (rr / (1 - bb * rr)) + th * bb * rr / (1 - bb * rr) - 2 * aa * rr) rr / th = 1 / (1 - bb * rr) ^ 2 - 2 * aa * rr / th := by
  have hder : HasDerivAt (fun rr ↦ th * log (rr / (1 - bb * rr)) + th * bb * rr / (1 - bb * rr) - 2 * aa * rr) _ rr :=
    (((((hasDerivAt_id' _).fun_div (((hasDerivAt_id' _).const_mul bb).const_sub 1) hne).log (by positivity)).const_mul th).fun_add (((hasDerivAt_id' _).const_mul (th * bb)).fun_div (((hasDerivAt_id' _).const_mul bb).const_sub 1) hne)).fun_sub ((hasDerivAt_id' _).const_mul (2 * aa))
  rw [hder.deriv]
  field_simp
  ring

end KirkwoodBuffFluctuationsADiluteMixture
